import Mathlib

/-!
# Spreading of a dense electron–hole track by ambipolar diffusion

An ion leaves a long, cylindrically symmetric track of electron–hole pairs in a uniform n-type semiconductor with donor density Nd. The track is quasi-neutral with excess density dl: electrons have density Nd+dl, holes dl. Their constant diffusion coefficients Dn and Dp obey the Einstein relations. There is no applied field, recombination or loss to contacts. Pairs then diffuse with the coefficient D = Dn·Dp·(Nd+2·dl)/(Dn·Nd+(Dn+Dp)·dl), whose high-density limit is Da = 2·Dn·Dp/(Dn+Dp).

With D replaced by a constant Dc, such as Da, a Gaussian track with N pairs per length and initial root-mean-square radius b has density N·exp(−r²/s)/(π·s) at time t and distance r from the axis. Here s = b²+4·Dc·t, also written sq, is the mean-square radius. The core is the region where this density exceeds Nd. The radius Rq is defined by Rq² = N/(π·Nd).
-/

open Real

namespace SpreadingOfADenseElectronHole

/-- The hole coefficient Dp, multiplied by the factor 1 + (Dn−Dp)·dl/(Dn·(Nd+dl)+Dp·dl) that accounts for drift in the internal field, equals the pair diffusion coefficient D. -/
theorem hole_diffusion_plus_drift_eq_pair_coefficient (Nd Dn Dp dl : ℝ) (hNd : 0 < Nd) (hDn : 0 < Dn) (hDp : 0 < Dp) (hdl : 0 < dl) :
    Dp * (1 + (Dn - Dp) * dl / (Dn * (Nd + dl) + Dp * dl)) = Dn * Dp * (Nd + 2 * dl) / (Dn * Nd + (Dn + Dp) * dl) := by
  field_simp
  ring

/-- The difference D − Dp between the pair diffusion coefficient and the hole coefficient equals Dp·(Dn−Dp)·dl/(Dn·Nd+(Dn+Dp)·dl). -/
theorem pair_coefficient_sub_hole_coefficient (Nd Dn Dp dl : ℝ) (hNd : 0 < Nd) (hDn : 0 < Dn) (hDp : 0 < Dp) (hdl : 0 < dl) :
    Dn * Dp * (Nd + 2 * dl) / (Dn * Nd + (Dn + Dp) * dl) - Dp = Dp * (Dn - Dp) * dl / (Dn * Nd + (Dn + Dp) * dl) := by
  field_simp
  ring

/-- The difference Da − D between the ambipolar coefficient and the pair diffusion coefficient equals Da·(Dn−Dp)·Nd/(2·(Dn·Nd+(Dn+Dp)·dl)). -/
theorem ambipolar_coefficient_sub_pair_coefficient (Nd Dn Dp dl : ℝ) (hNd : 0 < Nd) (hDn : 0 < Dn) (hDp : 0 < Dp) (hdl : 0 < dl) :
    2 * Dn * Dp / (Dn + Dp) - Dn * Dp * (Nd + 2 * dl) / (Dn * Nd + (Dn + Dp) * dl) = 2 * Dn * Dp / (Dn + Dp) * (Dn - Dp) * Nd / (2 * (Dn * Nd + (Dn + Dp) * dl)) := by
  field_simp
  ring

/-- When the excess density equals the donor density, the relative shortfall 1 − D/Da of the pair diffusion coefficient equals (Dn−Dp)/(2·(2·Dn+Dp)). -/
theorem relative_shortfall_at_doping_density (Nd Dn Dp : ℝ) (hNd : 0 < Nd) (hDn : 0 < Dn) (hDp : 0 < Dp) :
    1 - Dn * Dp * (Nd + 2 * Nd) / (Dn * Nd + (Dn + Dp) * Nd) / (2 * Dn * Dp / (Dn + Dp)) = (Dn - Dp) / (2 * (2 * Dn + Dp)) := by
  field_simp
  ring

/-- The axial density N/(π·(b²+4·Dc·t)) of the Gaussian track equals the donor density Nd when t is the spreading time tₛ = (N/(π·Nd)−b²)/(4·Dc). -/
theorem axial_density_eq_doping_at_spreading_time (b N Nd Dc : ℝ) (hb : 0 < b) (hN : 0 < N) (hNd : 0 < Nd) (hDc : 0 < Dc)
    (hne : π * (b ^ 2 + 4 * Dc * ((N / (π * Nd) - b ^ 2) / (4 * Dc))) ≠ 0) :
    N / (π * (b ^ 2 + 4 * Dc * ((N / (π * Nd) - b ^ 2) / (4 * Dc)))) = Nd := by
  grind

/-- The expression sq·ln(Rq²/sq) for the squared core radius has the derivative ln(Rq²/sq) − 1 with respect to the mean-square radius sq. -/
theorem deriv_core_radius_sq_wrt_mean_square_radius (sq Rq : ℝ) (hsq : 0 < sq) (hRq : 0 < Rq) :
    deriv (fun sq ↦ sq * log (Rq ^ 2 / sq)) sq = log (Rq ^ 2 / sq) - 1 := by
  have hder : HasDerivAt (fun sq ↦ sq * log (Rq ^ 2 / sq)) _ sq :=
    (hasDerivAt_id' _).fun_mul (((hasDerivAt_const _ (Rq ^ 2)).fun_div (hasDerivAt_id' _) (by positivity)).log (by positivity))
  rw [hder.deriv]
  field_simp
  ring

/-- The expression N·(1−s/Rq²), which gives the pairs per length inside the core while the core exists, equals 4π·Dc·Nd·(tₛ−t), where tₛ = (Rq²−b²)/(4·Dc) is the spreading time. -/
theorem core_pair_number_linear_in_remaining_time (t b N Nd Dc : ℝ) (ht : 0 < t) (hb : 0 < b) (hN : 0 < N) (hNd : 0 < Nd) (hDc : 0 < Dc) :
    N * (1 - (b ^ 2 + 4 * Dc * t) / (N / (π * Nd))) = 4 * π * Dc * Nd * ((N / (π * Nd) - b ^ 2) / (4 * Dc) - t) := by
  field_simp
  ring

/-- The number of pairs per length within a fixed radius r of the Gaussian track, N·(1−exp(−r²/s)) with s = b²+4·Dc·t, has the time derivative −4·Dc·N·r²·exp(−r²/s)/s². -/
theorem time_deriv_enclosed_pair_number (r t b N Dc : ℝ) (hr : 0 < r) (ht : 0 < t) (hb : 0 < b) (hN : 0 < N) (hDc : 0 < Dc) :
    deriv (fun t ↦ N * (1 - exp ((-r ^ 2) / (b ^ 2 + 4 * Dc * t)))) t = (-Dc) * 4 * N * r ^ 2 / (b ^ 2 + 4 * Dc * t) ^ 2 * exp ((-r ^ 2) / (b ^ 2 + 4 * Dc * t)) := by
  have hder : HasDerivAt (fun t ↦ N * (1 - exp ((-r ^ 2) / (b ^ 2 + 4 * Dc * t)))) _ t :=
    (((hasDerivAt_const _ (-r ^ 2)).fun_div (((hasDerivAt_id' _).const_mul (4 * Dc)).const_add (b ^ 2)) (by positivity)).exp.const_sub 1).const_mul N
  rw [hder.deriv]
  ring

end SpreadingOfADenseElectronHole
